import Mathlib

/-!
# Deliverable capacity of a Langmuir adsorbent between two pressures

A gas adsorbs on a solid with identical, independent sites, one molecule per site. The solid is filled at pressure p and drawn down to a lower pressure w, with equilibrium at both ends and one temperature throughout. By the Langmuir isotherm, the coverage (the fraction of sites occupied) is k·p/(1 + k·p) at fill and k·w/(1 + k·w) at the end, where k is the binding constant, an inverse pressure. The deliverable capacity is the coverage at fill minus the coverage at the end, that is, the adsorbed gas released per mass of solid divided by the loading with every site filled. Free gas is not counted. The scaled variables are x = k·√(p·w) and s = √(p/w), so that k·p = x·s and k·w = x/s. The reciprocal variables are z = 1/k and v = 1/p.
-/

open Real

namespace DeliverableCapacityOfALangmuirAdsorbent

/-- The fraction of the gas adsorbed at fill that is released by the end of the cycle is (1 − w/p)/(1 + k·w). -/
theorem delivered_fraction_of_filled_loading (k p w : ℝ) (hk : 0 < k) (hp : 0 < p) (hw : 0 < w) :
    (k * p / (1 + k * p) - k * w / (1 + k * w)) / (k * p / (1 + k * p)) = (1 - w / p) / (1 + k * w) := by
  field_simp
  ring

/-- The difference between the coverages at the fill and end pressures equals k·(p − w)/((1 + k·p)(1 + k·w)). -/
theorem deliverable_capacity_as_single_fraction (k p w : ℝ) (hk : 0 < k) (hp : 0 < p) (hw : 0 < w) :
    k * p / (1 + k * p) - k * w / (1 + k * w) = k * (p - w) / ((1 + k * p) * (1 + k * w)) := by
  field_simp
  ring

/-- In terms of the scaled binding constant x and the root s of the pressure ratio, the deliverable capacity is (s − 1/s)/(x + 1/x + s + 1/s). -/
theorem deliverable_capacity_in_scaled_variables (x s : ℝ) (hx : 0 < x) (hs : 0 < s) :
    x * s / (1 + x * s) - x / s / (1 + x / s) = (s - 1 / s) / (x + 1 / x + s + 1 / s) := by
  field_simp
  ring

/-- At fixed pressures, the derivative of the deliverable capacity with respect to the binding constant k is (p − w)(1 − k²·p·w)/((1 + k·p)²(1 + k·w)²). -/
theorem deriv_deliverable_capacity_wrt_binding_constant (k p w : ℝ) (hk : 0 < k) (hp : 0 < p) (hw : 0 < w) :
    deriv (fun k ↦ k * p / (1 + k * p) - k * w / (1 + k * w)) k = (p - w) * (1 - k ^ 2 * p * w) / ((1 + k * p) ^ 2 * (1 + k * w) ^ 2) := by
  have hder : HasDerivAt (fun k ↦ k * p / (1 + k * p) - k * w / (1 + k * w)) _ k :=
    (((hasDerivAt_id' _).mul_const p).fun_div (((hasDerivAt_id' _).mul_const p).const_add 1) (by positivity)).fun_sub (((hasDerivAt_id' _).mul_const w).fun_div (((hasDerivAt_id' _).mul_const w).const_add 1) (by positivity))
  rw [hder.deriv]
  field_simp
  ring

/-- Written as a function of the reciprocal binding constant z, the deliverable capacity has the slope 1/w − 1/p at z = 0, the limit of strong binding. -/
theorem strong_binding_slope_of_deliverable_capacity (p w : ℝ) (hp : 0 < p) (hw : 0 < w) (hne : 0 + p ≠ 0) (hne1 : 0 + w ≠ 0) :
    deriv (fun z ↦ p / (z + p) - w / (z + w)) 0 = 1 / w - 1 / p := by
  have hder : HasDerivAt (fun z ↦ p / (z + p) - w / (z + w)) _ 0 :=
    ((hasDerivAt_const _ p).fun_div ((hasDerivAt_id' _).add_const p) (by positivity)).fun_sub ((hasDerivAt_const _ w).fun_div ((hasDerivAt_id' _).add_const w) (by positivity))
  rw [hder.deriv]
  field_simp
  ring

/-- Written as a function of the reciprocal fill pressure v, the coverage at fill has the slope −1/k at v = 0, the limit of high fill pressure. -/
theorem high_pressure_slope_of_fill_coverage (k : ℝ) (hk : 0 < k) (hne : 0 + k ≠ 0) :
    deriv (fun v ↦ k / (v + k)) 0 = (-1) / k := by
  have hder : HasDerivAt (fun v ↦ k / (v + k)) _ 0 :=
    (hasDerivAt_const _ k).fun_div ((hasDerivAt_id' _).add_const k) (by positivity)
  rw [hder.deriv]
  field_simp
  ring

end DeliverableCapacityOfALangmuirAdsorbent
